import Mathlib

/-!
# Core-level shifts of charged nanocrystals: line shape and error sensitivities

Photoemission from a core level leaves a metal nanocrystal, modelled as a conducting sphere of radius R, with one positive charge until an electron tunnels in. The photoelectron leaves the surface at constant speed v. By distance r from the centre, a binding-energy shift M(1 − R/r) has built up; neutralisation stops the build-up. Neutralisation times are exponentially distributed with mean τ.

Here w is the shift, M the full shift without neutralisation (proportional to 1/R), and k = R/(vτ). The fraction of electrons with a shift below w is 1 − exp(−kw/(M − w)).

The shifts below which 1/2 and 3/4 of the electrons lie are m and q. They give M = mq/(2m − q) and k = 2 ln 2 · (q − m)/(2m − q). At fixed v, τ is then proportional to (2m − q)²/(mq(q − m)).
-/

open Real

namespace CoreLevelShiftsOfChargedNanocrystals

/-- The derivative of the fraction of electrons with a shift below w, taken with respect to w, is the line shape kM/(M − w)² · exp(−kw/(M − w)). -/
theorem deriv_cumulative_fraction_eq_line_shape (M k w : ℝ) (hM : 0 < M) (hk : 0 < k) (hw : 0 < w) (hne : M - w ≠ 0)
    (hne1 : (M - w) ^ 2 ≠ 0) :
    deriv (fun w ↦ 1 - exp ((-k) * w / (M - w))) w = k * M / (M - w) ^ 2 * exp ((-k) * w / (M - w)) := by
  have hder : HasDerivAt (fun w ↦ 1 - exp ((-k) * w / (M - w))) _ w :=
    (((hasDerivAt_id' _).const_mul (-k)).fun_div ((hasDerivAt_id' _).const_sub M) hne).exp.const_sub 1
  rw [hder.deriv]
  ring

/-- With q held fixed, the full shift obtained from the two readings changes with the median shift m at the rate −q²/(2m − q)². -/
theorem deriv_full_shift_wrt_median (m q : ℝ) (hm : 0 < m) (hq : 0 < q) (hne : 2 * m - q ≠ 0) (hne1 : (2 * m - q) ^ 2 ≠ 0) :
    deriv (fun m ↦ m * q / (2 * m - q)) m = (-q ^ 2) / (2 * m - q) ^ 2 := by
  have hder : HasDerivAt (fun m ↦ m * q / (2 * m - q)) _ m :=
    ((hasDerivAt_id' _).mul_const q).fun_div (((hasDerivAt_id' _).const_mul 2).sub_const q) hne
  rw [hder.deriv]
  ring

/-- With m held fixed, the full shift obtained from the two readings changes with the upper-quartile shift q at the rate 2m²/(2m − q)². -/
theorem deriv_full_shift_wrt_upper_quartile (m q : ℝ) (hm : 0 < m) (hq : 0 < q) (hne : 2 * m - q ≠ 0) (hne1 : (2 * m - q) ^ 2 ≠ 0) :
    deriv (fun q ↦ m * q / (2 * m - q)) q = 2 * m ^ 2 / (2 * m - q) ^ 2 := by
  have hder : HasDerivAt (fun q ↦ m * q / (2 * m - q)) _ q :=
    ((hasDerivAt_id' _).const_mul m).fun_div ((hasDerivAt_id' _).const_sub (2 * m)) hne
  rw [hder.deriv]
  ring

/-- With q held fixed, the ratio R/(vτ) obtained from the two readings changes with the median shift m at the rate −2 ln 2 · q/(2m − q)². -/
theorem deriv_time_ratio_wrt_median (m q : ℝ) (hm : 0 < m) (hq : 0 < q) (hne : 2 * m - q ≠ 0) (hne1 : (2 * m - q) ^ 2 ≠ 0) :
    deriv (fun m ↦ 2 * log 2 * (q - m) / (2 * m - q)) m = (-2) * log 2 * q / (2 * m - q) ^ 2 := by
  have hder : HasDerivAt (fun m ↦ 2 * log 2 * (q - m) / (2 * m - q)) _ m :=
    (((hasDerivAt_id' _).const_sub q).const_mul (2 * log 2)).fun_div (((hasDerivAt_id' _).const_mul 2).sub_const q) hne
  rw [hder.deriv]
  ring

/-- With m held fixed, the ratio R/(vτ) obtained from the two readings changes with the upper-quartile shift q at the rate 2 ln 2 · m/(2m − q)². -/
theorem deriv_time_ratio_wrt_upper_quartile (m q : ℝ) (hm : 0 < m) (hq : 0 < q) (hne : 2 * m - q ≠ 0) (hne1 : (2 * m - q) ^ 2 ≠ 0) :
    deriv (fun q ↦ 2 * log 2 * (q - m) / (2 * m - q)) q = 2 * log 2 * m / (2 * m - q) ^ 2 := by
  have hder : HasDerivAt (fun q ↦ 2 * log 2 * (q - m) / (2 * m - q)) _ q :=
    (((hasDerivAt_id' _).sub_const m).const_mul (2 * log 2)).fun_div ((hasDerivAt_id' _).const_sub (2 * m)) hne
  rw [hder.deriv]
  ring

/-- With q held fixed, the logarithm of the factor (2m − q)²/(mq(q − m)) in the charge lifetime has the derivative 4/(2m − q) − 1/m + 1/(q − m) with respect to the median shift m. -/
theorem log_deriv_lifetime_factor_wrt_median (m q : ℝ) (hm : 0 < m) (hq : 0 < q) (hne : m * q * (q - m) ≠ 0) (hne1 : 2 * m - q ≠ 0)
    (hne2 : q - m ≠ 0) :
    deriv (fun m ↦ log ((2 * m - q) ^ 2 / (m * q * (q - m)))) m = 4 / (2 * m - q) - 1 / m + 1 / (q - m) := by
  have hder : HasDerivAt (fun m ↦ log ((2 * m - q) ^ 2 / (m * q * (q - m)))) _ m :=
    (((((hasDerivAt_id' _).const_mul 2).sub_const q).fun_pow 2).fun_div (((hasDerivAt_id' _).mul_const q).fun_mul ((hasDerivAt_id' _).const_sub q)) hne).log (by positivity)
  rw [hder.deriv]
  field_simp
  ring

/-- With m held fixed, the logarithm of the factor (2m − q)²/(mq(q − m)) in the charge lifetime has the derivative −2/(2m − q) − 1/q − 1/(q − m) with respect to the upper-quartile shift q. -/
theorem log_deriv_lifetime_factor_wrt_upper_quartile (m q : ℝ) (hm : 0 < m) (hq : 0 < q) (hne : m * q * (q - m) ≠ 0) (hne1 : 2 * m - q ≠ 0)
    (hne2 : q - m ≠ 0) :
    deriv (fun q ↦ log ((2 * m - q) ^ 2 / (m * q * (q - m)))) q = (-2) / (2 * m - q) - 1 / q - 1 / (q - m) := by
  have hder : HasDerivAt (fun q ↦ log ((2 * m - q) ^ 2 / (m * q * (q - m)))) _ q :=
    ((((hasDerivAt_id' _).const_sub (2 * m)).fun_pow 2).fun_div (((hasDerivAt_id' _).const_mul m).fun_mul ((hasDerivAt_id' _).sub_const m)) hne).log (by positivity)
  rw [hder.deriv]
  field_simp
  ring

end CoreLevelShiftsOfChargedNanocrystals
